import Mathlib

/-!
# Wigner function of an electron in a double quantum dot: coherence and scaling

An electron occupies two Gaussian orbitals centred at x = ±a/2, each with position standard deviation s and with overlap w = exp(−a²/8s²). The coherence between them has strength v and phase zero. With x the position, k = p/ħ the wave number and G(x, k) = exp(−x²/2s² − 2s²k²), the Wigner function is

πħW = [G(x − a/2, k) + G(x + a/2, k) + 2v G(x, k) cos(ka)] / [2(1 + vw)].

The trough depth, defined as −πħW at x = 0 and k = −π/a, is

D = (v − w)/(1 + vw) · exp(−2π²s²/a²).

The symbol lam is a positive scale factor that multiplies the lengths x, a and s and divides k.
-/

open Real

namespace WignerFunctionOfAnElectronIn

/-- For positive overlap w and positive coherence strength v, the derivative with respect to v of the prefactor (v − w)/(1 + vw) of the trough depth is (1 + w²)/(1 + vw)². -/
theorem trough_depth_prefactor_deriv_coherence (w v : ℝ) (hw : 0 < w) (hv : 0 < v) :
    deriv (fun v ↦ (v - w) / (1 + v * w)) v = (1 + w ^ 2) / (1 + v * w) ^ 2 := by
  have hder : HasDerivAt (fun v ↦ (v - w) / (1 + v * w)) _ v :=
    ((hasDerivAt_id' _).sub_const w).fun_div (((hasDerivAt_id' _).mul_const w).const_add 1) (by positivity)
  rw [hder.deriv]
  ring

/-- The product of the right dot's phase-space Gaussian G(x − a/2, k) and the fringe cosine cos(ka) is unchanged when the position x, the separation a and the width s are multiplied by lam and the wave number k is divided by lam, for positive s, a and lam. -/
theorem right_peak_times_fringe_cosine_scale_invariant (x k s a lam : ℝ) (hs : 0 < s) (ha : 0 < a) (hlam : 0 < lam) :
    exp ((-(lam * x - lam * a / 2) ^ 2) / (2 * (lam * s) ^ 2) - 2 * (lam * s) ^ 2 * (k / lam) ^ 2) * cos (k / lam * (lam * a)) = exp ((-(x - a / 2) ^ 2) / (2 * s ^ 2) - 2 * s ^ 2 * k ^ 2) * cos (k * a) := by
  field_simp

end WignerFunctionOfAnElectronIn
